import Mathlib

/-!
# Reflection amplitude of a liquid-silicon film on solid silicon

Light of vacuum wavelength λ falls at normal incidence from vacuum on a liquid-silicon film of thickness d and refractive index N₁, lying on thick solid silicon of index N₂. Both interfaces are sharp, with amplitude reflection coefficients r₀₁ = (1 − N₁)/(1 + N₁) at the front and r₁₂ = (N₁ − N₂)/(N₁ + N₂) at the buried interface. Transmission into and out of the film contributes t₀₁t₁₀ = 4N₁/(1 + N₁)². With the round-trip propagation factor X = exp(4πiN₁d/λ), the film's reflection amplitude is r = (r₀₁ + r₁₂X)/(1 + r₀₁r₁₂X).

In the first theorem, x stands for N₁. In the second, a stands for r₀₁, b for r₁₂ and x for X. These quantities are complex for the absorbing melt; the variables a, b and x here are positive real numbers.
-/

open Real

namespace ReflectionAmplitudeOfALiquidSilicon

/-- For a positive real index N₁, the product of the two transmission coefficients of the front surface, 4N₁/(1 + N₁)², equals 1 − r₀₁². -/
theorem transmission_product_eq_one_sub_reflection_sq (x : ℝ) (hx : 0 < x) :
    4 * x / (1 + x) ^ 2 = 1 - ((1 - x) / (1 + x)) ^ 2 := by
  field_simp
  ring

/-- For positive real r₀₁, r₁₂ and X, the film's reflection amplitude r minus the front-surface amplitude r₀₁ equals r₁₂X(1 − r₀₁²)/(1 + r₀₁r₁₂X). -/
theorem film_amplitude_sub_front_reflection (a b x : ℝ) (ha : 0 < a) (hb : 0 < b) (hx : 0 < x) :
    (a + b * x) / (1 + a * b * x) - a = b * x * (1 - a ^ 2) / (1 + a * b * x) := by
  field_simp
  ring

end ReflectionAmplitudeOfALiquidSilicon
